import Mathlib

/-!
# Negative ions in a chlorine discharge: parabolic and flat-top profiles

A steady electronegative chlorine discharge core of half-width l has uniform electron density q, negative-ion density n₋=qα and positive-ion density n₊=q(1+α). Both ion species have diffusion coefficient d and temperature Tᵢ. In a field E their fluxes are Γ±=−d·n±′±d·n±·g, where g=eE/(k_B·Tᵢ). The ion–ion recombination rate coefficient times q is r. Attachment balances recombination on average, so the attachment frequency is ν_att=r⟨α(1+α)⟩. Neglecting both processes in the diffusion equation gives the parabola α=a(1−x²/l²), with ionization frequency ν_iz=4da/l². The recombination length is λ(α)=√(d/(r(1+2α))); for l≫λ the profile instead has a flat top.

In the flux theorem, x is position and a is the amplitude of an example profile α=a·cos x. In the parabola theorem, a is the central value of α. In the flat-top theorem, a is the flat-top level and x is the deficit a−α. All variables in the theorems are positive.
-/

open Real

namespace NegativeIonsInAChlorineDischarge

/-- For the example profile α = a·cos x, the positive-ion and negative-ion fluxes add up to the diffusion term −2dq·α′ plus the remaining drift term dqg. -/
theorem ion_flux_sum_for_cosine_profile (x a d g q : ℝ) (hx : 0 < x) (ha : 0 < a) (hd : 0 < d) (hg : 0 < g) (hq : 0 < q) :
    (-d) * deriv (fun x ↦ q * (1 + a * cos x)) x + d * q * (1 + a * cos x) * g + ((-d) * deriv (fun x ↦ q * a * cos x) x - d * q * a * cos x * g) = (-2) * d * q * deriv (fun x ↦ a * cos x) x + d * q * g := by
  have hder1 : HasDerivAt (fun x ↦ q * (1 + a * cos x)) _ x :=
    (((hasDerivAt_id' _).cos.const_mul a).const_add 1).const_mul q
  have hder2 : HasDerivAt (fun x ↦ q * a * cos x) _ x :=
    (hasDerivAt_id' _).cos.const_mul (q * a)
  have hder3 : HasDerivAt (fun x ↦ a * cos x) _ x :=
    (hasDerivAt_id' _).cos.const_mul a
  rw [hder1.deriv, hder2.deriv, hder3.deriv]
  ring

/-- With the parabola's values ν_att = r(8a²/15 + 2a/3) and ν_iz = 4da/l², the ratio ν_att/ν_iz equals l²/(15λ²) · (4a+5)/(4a+2), where λ² = d/(r(1+2a)). -/
theorem attachment_to_ionization_ratio_for_parabola (a l d r : ℝ) (ha : 0 < a) (hl : 0 < l) (hd : 0 < d) (hr : 0 < r) :
    r * (8 * a ^ 2 / 15 + 2 * a / 3) / (4 * d * a / l ^ 2) = l ^ 2 / (15 * d / (r * (1 + 2 * a))) * (4 * a + 5) / (4 * a + 2) := by
  field_simp
  ring

/-- When α lies a deficit x below the flat-top level a, the recombination factor α(1+α) differs from its flat-top value by a(1+a) − α(1+α) = (1+2a)x − x². -/
theorem recombination_factor_drop_below_flat_top (x a : ℝ) (hx : 0 < x) (ha : 0 < a) :
    a * (1 + a) - (a - x) * (1 + a - x) = (1 + 2 * a) * x - x ^ 2 := by
  ring

end NegativeIonsInAChlorineDischarge
